import Mathlib

/-!
# Missing-mode spacing for two displaced vibrational modes

An electronic absorption starts from the vibrational ground state (Condon approximation). Both surfaces are harmonic, with the same two modes of angular frequencies wa and wb. The upper minimum is displaced by the dimensionless amounts Da and Db (Huang–Rhys factors Da²/2, Db²/2). Damping multiplies the wave-packet overlap at time t by exp(−G²t²). The overlap's modulus is exp(−F), with F = (Da²/2)(1 − cos(wa·t)) + (Db²/2)(1 − cos(wb·t)) + G²t².

Near the first recurrence, na and nb are the nearest whole numbers of periods completed by the modes, and F is expanded to second order in the phase mismatches wa·t − 2π·na and wb·t − 2π·nb. If this expansion is minimal at t_M and later recurrences are dropped, the band carries a ripple of spacing ω_M = 2π/t_M. For na = nb = 1, ω_M = (Da²wa² + Db²wb² + 4G²)/(Da²wa + Db²wb). All variables are positive reals.
-/

open Real

namespace MissingModeSpacingForTwoDisplaced

/-- The second-order expansion of F, a sum of one parabola for each mode and one for the damping, equals a quadratic in t with leading coefficient (Da²wa² + Db²wb² + 4G²)/4, linear coefficient −π(na·Da²wa + nb·Db²wb) and constant term π²(na²Da² + nb²Db²). -/
theorem expanded_overlap_exponent_in_powers_of_time (t wa wb Da Db G na nb : ℝ) (ht : 0 < t) (hwa : 0 < wa) (hwb : 0 < wb) (hDa : 0 < Da)
    (hDb : 0 < Db) (hG : 0 < G) (hna : 0 < na) (hnb : 0 < nb) :
    Da ^ 2 / 4 * (wa * t - 2 * π * na) ^ 2 + Db ^ 2 / 4 * (wb * t - 2 * π * nb) ^ 2 + G ^ 2 * t ^ 2 = (Da ^ 2 * wa ^ 2 + Db ^ 2 * wb ^ 2 + 4 * G ^ 2) / 4 * t ^ 2 - π * t * (na * Da ^ 2 * wa + nb * Db ^ 2 * wb) + π ^ 2 * (na ^ 2 * Da ^ 2 + nb ^ 2 * Db ^ 2) := by
  ring

/-- When each mode returns once, the missing-mode spacing minus the mode frequency wa is ω_M − wa = (Db²wb(wb − wa) + 4G²)/(Da²wa + Db²wb). -/
theorem missing_mode_spacing_minus_first_mode_frequency (wa wb Da Db G : ℝ) (hwa : 0 < wa) (hwb : 0 < wb) (hDa : 0 < Da) (hDb : 0 < Db)
    (hG : 0 < G) :
    (Da ^ 2 * wa ^ 2 + Db ^ 2 * wb ^ 2 + 4 * G ^ 2) / (Da ^ 2 * wa + Db ^ 2 * wb) - wa = (Db ^ 2 * wb * (wb - wa) + 4 * G ^ 2) / (Da ^ 2 * wa + Db ^ 2 * wb) := by
  field_simp
  ring

/-- When each mode returns once, the mode frequency wb minus the missing-mode spacing is wb − ω_M = (Da²wa(wb − wa) − 4G²)/(Da²wa + Db²wb). -/
theorem second_mode_frequency_minus_missing_mode_spacing (wa wb Da Db G : ℝ) (hwa : 0 < wa) (hwb : 0 < wb) (hDa : 0 < Da) (hDb : 0 < Db)
    (hG : 0 < G) :
    wb - (Da ^ 2 * wa ^ 2 + Db ^ 2 * wb ^ 2 + 4 * G ^ 2) / (Da ^ 2 * wa + Db ^ 2 * wb) = (Da ^ 2 * wa * (wb - wa) - 4 * G ^ 2) / (Da ^ 2 * wa + Db ^ 2 * wb) := by
  field_simp
  ring

end MissingModeSpacingForTwoDisplaced
